import Mathlib

/-!
# Uphill adatom current on a terrace with a step-edge barrier

A mound flank consists of equal terraces between parallel straight steps. On each terrace, x runs uphill from the descending edge at 0 to the ascending step at w, the terrace width. Atoms land uniformly at rate f per unit area and diffuse with coefficient D, without desorption, island formation or detachment from steps. The adatom density n(x) = f/(2D) · (w²(x + l)/(w + l) − x²) is steady, with the steps treated as fixed. The ascending step absorbs perfectly. Adatoms cross the descending edge at rate k·n(0) per unit step length, and l = D/k is the barrier length. The local current jloc = −D dn/dx is positive uphill; Jstep is its value at the ascending step and Jmean its average over the terrace. An atom landing at x ends at the ascending step with probability (x + l)/(w + l).
-/

open Real

namespace UphillAdatomCurrentOnATerrace

/-- The adatom density vanishes at the ascending step. -/
theorem density_zero_at_ascending_step (w l f D : ℝ) (hw : 0 < w) (hl : 0 < l) (hf : 0 < f) (hD : 0 < D) :
    f / (2 * D) * (w ^ 2 * (w + l) / (w + l) - w ^ 2) = 0 := by
  field_simp
  ring

/-- At the descending edge, the slope of the adatom density equals the density there divided by the barrier length. -/
theorem density_slope_at_descending_edge (w l f D : ℝ) (hw : 0 < w) (hl : 0 < l) (hf : 0 < f) (hD : 0 < D) :
    deriv (fun x ↦ f / (2 * D) * (w ^ 2 * (x + l) / (w + l) - x ^ 2)) 0 = f / (2 * D) * (w ^ 2 * (0 + l) / (w + l) - 0 ^ 2) / l := by
  have hder : HasDerivAt (fun x ↦ f / (2 * D) * (w ^ 2 * (x + l) / (w + l) - x ^ 2)) _ 0 :=
    (((((hasDerivAt_id' _).add_const l).const_mul (w ^ 2)).div_const (w + l)).fun_sub ((hasDerivAt_id' _).fun_pow 2)).const_mul (f / (2 * D))
  rw [hder.deriv]
  field_simp
  ring

/-- For the given adatom density, the local current at x is f(x − w²/(2(w + l))). -/
theorem local_current_from_density (x w l f D jloc : ℝ) (hx : 0 < x) (hw : 0 < w) (hl : 0 < l) (hf : 0 < f) (hD : 0 < D)
    (ejloc : jloc = (-D) * deriv (fun x ↦ f / (2 * D) * (w ^ 2 * (x + l) / (w + l) - x ^ 2)) x) :
    jloc = f * (x - w ^ 2 / (2 * (w + l))) := by
  subst ejloc
  have hder : HasDerivAt (fun x ↦ f / (2 * D) * (w ^ 2 * (x + l) / (w + l) - x ^ 2)) _ x :=
    (((((hasDerivAt_id' _).add_const l).const_mul (w ^ 2)).div_const (w + l)).fun_sub ((hasDerivAt_id' _).fun_pow 2)).const_mul (f / (2 * D))
  rw [hder.deriv]
  field_simp
  ring

/-- The local current at the ascending step is f w(w + 2l)/(2(w + l)). -/
theorem current_at_ascending_step (w l f D Jstep : ℝ) (hw : 0 < w) (hl : 0 < l) (hf : 0 < f) (hD : 0 < D)
    (eJstep : Jstep = f * w * (w + 2 * l) / (2 * (w + l))) :
    (-D) * deriv (fun x ↦ f / (2 * D) * (w ^ 2 * (x + l) / (w + l) - x ^ 2)) w = Jstep := by
  subst eJstep
  have hder : HasDerivAt (fun x ↦ f / (2 * D) * (w ^ 2 * (x + l) / (w + l) - x ^ 2)) _ w :=
    (((((hasDerivAt_id' _).add_const l).const_mul (w ^ 2)).div_const (w + l)).fun_sub ((hasDerivAt_id' _).fun_pow 2)).const_mul (f / (2 * D))
  rw [hder.deriv]
  field_simp
  ring

/-- The current at the ascending step equals f w/2 multiplied by 1 + l/(w + l). -/
theorem ascending_step_current_factored (w l f Jstep : ℝ) (hw : 0 < w) (hl : 0 < l) (hf : 0 < f)
    (eJstep : Jstep = f * w * (w + 2 * l) / (2 * (w + l))) :
    Jstep = f * w / 2 * (1 + l / (w + l)) := by
  subst eJstep
  field_simp
  ring

/-- The local current at the descending edge is −f w²/(2(w + l)). -/
theorem current_at_descending_edge (w l f D : ℝ) (hw : 0 < w) (hl : 0 < l) (hf : 0 < f) (hD : 0 < D) :
    (-D) * deriv (fun x ↦ f / (2 * D) * (w ^ 2 * (x + l) / (w + l) - x ^ 2)) 0 = (-f) * w ^ 2 / (2 * (w + l)) := by
  have hder : HasDerivAt (fun x ↦ f / (2 * D) * (w ^ 2 * (x + l) / (w + l) - x ^ 2)) _ 0 :=
    (((((hasDerivAt_id' _).add_const l).const_mul (w ^ 2)).div_const (w + l)).fun_sub ((hasDerivAt_id' _).fun_pow 2)).const_mul (f / (2 * D))
  rw [hder.deriv]
  field_simp
  ring

/-- The mean of the local currents at the two ends of the terrace is f w l/(2(w + l)), the terrace-averaged current. -/
theorem mean_of_end_currents (w l f D Jmean : ℝ) (hw : 0 < w) (hl : 0 < l) (hf : 0 < f) (hD : 0 < D)
    (eJmean : Jmean = f * w * l / (2 * (w + l))) :
    ((-D) * deriv (fun x ↦ f / (2 * D) * (w ^ 2 * (x + l) / (w + l) - x ^ 2)) 0 + (-D) * deriv (fun x ↦ f / (2 * D) * (w ^ 2 * (x + l) / (w + l) - x ^ 2)) w) / 2 = Jmean := by
  subst eJmean
  have hder1 : HasDerivAt (fun x ↦ f / (2 * D) * (w ^ 2 * (x + l) / (w + l) - x ^ 2)) _ 0 :=
    (((((hasDerivAt_id' _).add_const l).const_mul (w ^ 2)).div_const (w + l)).fun_sub ((hasDerivAt_id' _).fun_pow 2)).const_mul (f / (2 * D))
  have hder2 : HasDerivAt (fun x ↦ f / (2 * D) * (w ^ 2 * (x + l) / (w + l) - x ^ 2)) _ w :=
    (((((hasDerivAt_id' _).add_const l).const_mul (w ^ 2)).div_const (w + l)).fun_sub ((hasDerivAt_id' _).fun_pow 2)).const_mul (f / (2 * D))
  rw [hder1.deriv, hder2.deriv]
  field_simp
  ring

/-- At the descending edge, the slope of the probability of ending at the ascending step equals that probability divided by the barrier length. -/
theorem arrival_probability_slope_at_descending_edge (w l : ℝ) (hw : 0 < w) (hl : 0 < l) :
    deriv (fun x ↦ (x + l) / (w + l)) 0 = (0 + l) / (w + l) / l := by
  have hder : HasDerivAt (fun x ↦ (x + l) / (w + l)) _ 0 :=
    ((hasDerivAt_id' _).add_const l).div_const (w + l)
  rw [hder.deriv]
  field_simp
  ring

/-- The current at the ascending step exceeds the terrace-averaged current by f w/2. -/
theorem ascending_step_current_sub_mean_current (w l f Jmean Jstep : ℝ) (hw : 0 < w) (hl : 0 < l) (hf : 0 < f)
    (eJmean : Jmean = f * w * l / (2 * (w + l)))
    (eJstep : Jstep = f * w * (w + 2 * l) / (2 * (w + l))) :
    Jstep - Jmean = f * w / 2 := by
  subst eJstep eJmean
  field_simp
  ring

/-- The ratio of the current at the ascending step to the terrace-averaged current is 2 + w/l. -/
theorem ascending_step_current_div_mean_current (w l f Jmean Jstep : ℝ) (hw : 0 < w) (hl : 0 < l) (hf : 0 < f)
    (eJmean : Jmean = f * w * l / (2 * (w + l)))
    (eJstep : Jstep = f * w * (w + 2 * l) / (2 * (w + l))) :
    Jstep / Jmean = 2 + w / l := by
  subst eJstep eJmean
  field_simp
  ring

/-- Putting −w²/(2w + l) in place of the barrier length in the formula for the current at the ascending step gives the terrace-averaged current for barrier length l. -/
theorem step_current_formula_at_negative_length_eq_mean_current (w l f Jmean : ℝ) (hw : 0 < w) (hl : 0 < l) (hf : 0 < f)
    (hne : 2 * (w + (-w ^ 2) / (2 * w + l)) ≠ 0) (eJmean : Jmean = f * w * l / (2 * (w + l))) :
    f * w * (w + 2 * ((-w ^ 2) / (2 * w + l))) / (2 * (w + (-w ^ 2) / (2 * w + l))) = Jmean := by
  subst eJmean
  grind

end UphillAdatomCurrentOnATerrace
